import Mathlib

/-!
# Two polynomial rearrangements for locating the nodes of pseudo and all-electron radial functions

An atomic s shell has the radial function u(r)/r, in Hartree atomic units. Inside the cutoff radius r_c, the pseudo function is taken as u_PS = (r/r_c)·g(t), with g(t) = k0 + k1·t + k2·t² + k3·t³. Here t = 1 − (r/r_c)², and k0, k1, k2, k3 are the coefficients of this cubic.

The all-electron Ga 4s shell is modelled by a hydrogenic function with effective charge Z: u_AE = (√Z/8)·x·p·exp(−x/2). Here x = Zr/2 is the scaled radius, and p is the value of the cubic x³/6 − 2x² + 6x − 4.

Away from the origin, the nodes of u_PS inside r_c are zeros of g, and the nodes of u_AE are zeros of p. The theorems are the algebraic rearrangements used to read off the signs of these cubics.
-/

open Real

namespace TwoPolynomialRearrangementsForLocatingThe

/-- For positive t and positive coefficients k0, k1, k2, k3, the cubic g(t) of the pseudo function equals the combination of 1 − t³, t − t³, t² − t³ and t³ with the weights k0, k1, k2 and k0 + k1 + k2 + k3, respectively. -/
theorem pseudo_function_cubic_regrouped (t k0 k1 k2 k3 : ℝ) (ht : 0 < t) (hk0 : 0 < k0) (hk1 : 0 < k1) (hk2 : 0 < k2)
    (hk3 : 0 < k3) :
    k0 + k1 * t + k2 * t ^ 2 + k3 * t ^ 3 = k0 * (1 - t ^ 3) + k1 * (t - t ^ 3) + k2 * (t ^ 2 - t ^ 3) + (k0 + k1 + k2 + k3) * t ^ 3 := by
  ring

/-- At a positive scaled radius x, the cubic p = x³/6 − 2x² + 6x − 4 of the hydrogenic 4s function equals x²(x − 12)/6 + 6x − 4. -/
theorem hydrogenic_4s_cubic_regrouped (x p : ℝ) (hx : 0 < x) (ep : p = x ^ 3 / 6 - 2 * x ^ 2 + 6 * x - 4) :
    p = x ^ 2 * (x - 12) / 6 + 6 * x - 4 := by
  subst ep
  ring

end TwoPolynomialRearrangementsForLocatingThe
